import Mathlib

/-!
# Write-verify cycles: mean time and number of attempts

A memory cell is written by repeated cycles, each consisting of a write pulse and an error-free verification of fixed duration. All pulses have the same length, attempts are independent, and a failed attempt leaves the cell in its initial state. An attempt succeeds only if the pulse is longer than an incubation time; beyond it, the failure probability decays exponentially with decay time τ. The pulse length minus the incubation time, divided by τ, is x. The sum of incubation time and verification time, divided by τ, is a. One cycle therefore lasts τ(a + x), and one attempt fails with probability q = exp(−x). With no limit on the number of attempts, the mean time to success is τ(a + x)/(1 − exp(−x)).
-/

open Real

namespace WriteVerifyCyclesMeanTimeAnd

/-- The derivative of the mean time to success in units of τ, (a + x)/(1 − exp(−x)), with respect to x at fixed a is exp(−x)(exp(x) − 1 − x − a)/(1 − exp(−x))². -/
theorem deriv_mean_time_to_success (x a : ℝ) (hx : 0 < x) (ha : 0 < a) (hne : 1 - exp (-x) ≠ 0)
    (hne1 : (1 - exp (-x)) ^ 2 ≠ 0) :
    deriv (fun x ↦ (a + x) / (1 - exp (-x))) x = exp (-x) * (exp x - 1 - x - a) / (1 - exp (-x)) ^ 2 := by
  have hder : HasDerivAt (fun x ↦ (a + x) / (1 - exp (-x))) _ x :=
    ((hasDerivAt_id' _).const_add a).fun_div ((hasDerivAt_id' _).fun_neg.exp.const_sub 1) hne
  rw [hder.deriv]
  simp only [Real.exp_add, Real.exp_sub, Real.exp_neg]
  field_simp
  ring

/-- If writing stops at the first success or after six attempts, the mean number of attempts, summed over the possible numbers weighted by their probabilities, equals (1 − q⁶)/(1 − q). -/
theorem mean_attempts_with_limit_six (q : ℝ) (hq : 0 < q) (hne : 1 - q ≠ 0) :
    (1 - q) * (1 + 2 * q + 3 * q ^ 2 + 4 * q ^ 3 + 5 * q ^ 4) + 6 * q ^ 5 = (1 - q ^ 6) / (1 - q) := by
  field_simp
  ring

end WriteVerifyCyclesMeanTimeAnd
